import Mathlib

/-!
# Identities for the half gap between the doublets in the London three-electron model

Three clamped centres, such as the protons of H₃, each carry one electron in one real orbital. London's approximation replaces the overlap matrix by the unit matrix and drops the cyclic exchange integrals. The spin Hamiltonian is then Q − J12·P₁₂ − J23·P₂₃ − J13·P₁₃, where Q is the Coulomb integral, J12, J23, J13 are the real exchange integrals of the pairs, and Pⱼₖ swaps spins j and k.

In the basis of the two doublets with pair 12 a singlet (σz = +1) or a triplet (σz = −1), the Hamiltonian is Q + uu·σz + vv·σx, with Pauli matrices σz, σx and coefficients uu = J12 − (J23 + J13)/2 and vv = √3·(J13 − J23)/2. The doublet energies are Q ± Δ. Dsq stands for Δ², the squared half gap, and is defined by London's expression ((J12 − J23)² + (J23 − J13)² + (J13 − J12)²)/2.
-/

open Real

namespace IdentitiesForTheHalfGapBetween

/-- The squares of the coefficients uu and vv of σz and σx add up to Dsq, half the sum of the squared differences of the three exchange integrals. -/
theorem pauli_coefficients_sq_sum_eq_half_gap_sq (J12 J23 J13 Dsq uu vv : ℝ)
    (eDsq : Dsq = ((J12 - J23) ^ 2 + (J23 - J13) ^ 2 + (J13 - J12) ^ 2) / 2)
    (euu : uu = J12 - (J23 + J13) / 2) (evv : vv = √3 * (J13 - J23) / 2) :
    uu ^ 2 + vv ^ 2 = Dsq := by
  subst evv euu eDsq
  field_simp
  rw [Real.sq_sqrt (by positivity)]
  ring

/-- London's squared half gap equals the sum of the squares of the three exchange integrals minus the sum of their three pairwise products. -/
theorem half_gap_sq_eq_sum_of_squares_sub_pair_products (J12 J23 J13 Dsq : ℝ)
    (eDsq : Dsq = ((J12 - J23) ^ 2 + (J23 - J13) ^ 2 + (J13 - J12) ^ 2) / 2) :
    Dsq = J12 ^ 2 + J23 ^ 2 + J13 ^ 2 - J12 * J23 - J23 * J13 - J13 * J12 := by
  subst eDsq
  ring

/-- London's squared half gap equals the square of the sum of the three exchange integrals minus three times the sum of their pairwise products. -/
theorem half_gap_sq_eq_square_of_sum_sub_three_times_pair_products (J12 J23 J13 Dsq : ℝ)
    (eDsq : Dsq = ((J12 - J23) ^ 2 + (J23 - J13) ^ 2 + (J13 - J12) ^ 2) / 2) :
    Dsq = (J12 + J23 + J13) ^ 2 - 3 * (J12 * J23 + J23 * J13 + J13 * J12) := by
  subst eDsq
  ring

end IdentitiesForTheHalfGapBetween
